import Mathlib

/-!
# Lamellar free energy and coexistence in a symmetric diblock melt

An incompressible melt of symmetric diblock copolymers with Gaussian chains can be disordered or lamellar. Composition fluctuations have a Gaussian trial distribution with spectrum proportional to 1/(r + C(k − q*)²), where k is the wave number, q* its value at the mean-field instability and C a constant. Their variance is ε/√r. The lamella has the mean composition profile 2A cos(q*z), and its mean-field free energy per chain, in units of k_BT, is τ₀A² + λA⁴/4.

In the theorems, y is r/(λε)^(2/3) in the lamellar phase, where stationarity gives λA² = 2r. The free energy per chain is scaled by the factor λ/(λε)^(4/3), up to a constant common to both phases. The symbol kp is √r in the disordered phase divided by √r in the lamellar phase, at equal τ₀.
-/

open Real

namespace LamellarFreeEnergyAndCoexistenceIn

/-- With the stationary values of τ₀ and A² inserted, the scaled variational free energy of the lamellar phase reduces to −y² − 1/(8y). -/
theorem scaled_lamellar_free_energy_at_stationarity (y : ℝ) (hy : 0 < y) :
    ((-y) - 1 / (2 * √y)) * (2 * y) + (2 * y) ^ 2 / 4 + √y + ((-y) - 1 / (2 * √y) - y) / (2 * √y) + 1 / (8 * y) + 2 * y / (2 * √y) = (-y ^ 2) - 1 / (8 * y) := by
  grind

/-- The difference between the two sides of the equal-free-energy condition for the ratio kp factorises into kp − 1 and the quartic kp⁴ − 2kp³ − 2kp + 1. -/
theorem coexistence_polynomial_factorization (kp : ℝ) (hkp : 0 < kp) :
    (1 + kp) * (1 + kp ^ 2) ^ 2 - 2 * (1 - kp) - 4 * kp ^ 2 * (1 + kp ^ 2) = (kp - 1) * (kp ^ 4 - 2 * kp ^ 3 - 2 * kp + 1) := by
  ring

end LamellarFreeEnergyAndCoexistenceIn
